import Mathlib

/-!
# Disproportionation of a suboxide and the oxygen potentials of coexisting oxides

A metal M forms three pure solid oxides of fixed composition: a lower oxide MO_cl, a suboxide MO_a and an upper oxide MO_b, where cl, a and b are the moles of O per mole of M. Their Gibbs energies of formation per mole of M, from M and O₂ at standard pressure and the given temperature, are gc, ga and gb. Gd is the Gibbs energy of the disproportionation (b − cl) MO_a → (b − a) MO_cl + (a − cl) MO_b as written.

The oxygen potential is taken per mole of O₂, relative to O₂ gas at standard pressure. Its values at coexistence of two oxides are muca for MO_cl and MO_a, muab for MO_a and MO_b, and mucb for MO_cl and MO_b.
-/

open Real

namespace DisproportionationOfASuboxideAndThe

/-- The Gibbs energy of disproportionation equals the difference muab − muca of the suboxide's two coexistence potentials, multiplied by (a − cl)(b − a)/2. -/
theorem disproportionation_energy_from_oxygen_potentials (cl a b gc ga gb Gd muab muca : ℝ) (hcl : 0 < cl) (ha : 0 < a) (hb : 0 < b)
    (hne : b - a ≠ 0) (hne1 : a - cl ≠ 0)
    (eGd : Gd = (b - a) * gc + (a - cl) * gb - (b - cl) * ga)
    (emuab : muab = 2 * (gb - ga) / (b - a)) (emuca : muca = 2 * (ga - gc) / (a - cl)) :
    Gd = (a - cl) * (b - a) / 2 * (muab - muca) := by
  subst emuca emuab eGd
  field_simp
  ring

/-- The oxygen potential at which the lower and upper oxides coexist is the weighted mean of muca and muab, with weights (a − cl)/(b − cl) and (b − a)/(b − cl). -/
theorem direct_coexistence_potential_as_weighted_mean (cl a b gc ga gb muab muca mucb : ℝ) (hcl : 0 < cl) (ha : 0 < a) (hb : 0 < b)
    (hne : b - a ≠ 0) (hne1 : a - cl ≠ 0) (hne2 : b - cl ≠ 0)
    (emuab : muab = 2 * (gb - ga) / (b - a)) (emuca : muca = 2 * (ga - gc) / (a - cl))
    (emucb : mucb = 2 * (gb - gc) / (b - cl)) :
    mucb = ((a - cl) * muca + (b - a) * muab) / (b - cl) := by
  subst emucb emuca emuab
  field_simp
  ring

/-- At the oxygen potential mucb, the Gibbs energy of forming the suboxide from the metal and oxygen at that potential, minus the same quantity for the lower oxide, is −Gd/(b − cl) per mole of M. -/
theorem suboxide_excess_energy_at_direct_coexistence (cl a b gc ga gb Gd mucb : ℝ) (hcl : 0 < cl) (ha : 0 < a) (hb : 0 < b) (hne : b - cl ≠ 0)
    (eGd : Gd = (b - a) * gc + (a - cl) * gb - (b - cl) * ga)
    (emucb : mucb = 2 * (gb - gc) / (b - cl)) :
    ga - a * mucb / 2 - (gc - cl * mucb / 2) = (-Gd) / (b - cl) := by
  subst emucb eGd
  field_simp
  ring

end DisproportionationOfASuboxideAndThe
